import Mathlib

/-!
# Larmor clock times for tunnelling through a rectangular barrier

An electron of constant mass m and energy E tunnels through a rectangular barrier of height V > E > 0 and thickness d. A weak field confined to the barrier turns the transmitted spin about the field and tilts it along the field. Divided by the Larmor frequency, these angles give the precession time τ_y = −ħ ∂(arg T)/∂V and the alignment time τ_z = −ħ ∂(ln|T|)/∂V, where T is the transmission amplitude.

Here k = √(2mE)/ħ is the outside wave number, q = √(2m(V − E))/ħ the decay constant inside, Sh = sinh(qd), Ch = cosh(qd), lam = (q² − k²)/(2kq) and muu = (q² + k²)/(2kq). With T = 1/(Ch + i·lam·Sh) and Dn = 1 + muu²·Sh², the transmission probability is 1/Dn and the reflection probability is 1 − 1/Dn. The symbols ty and tz stand for ħτ_y/m and ħτ_z/m; their closed forms are taken as premises.
-/

open Real

namespace LarmorClockTimesForTunnellingThrough

/-- For positive wave number k and decay constant q, the barrier coefficients satisfy muu² = 1 + lam². -/
theorem muu_sq_eq_one_add_lam_sq (k q lam muu : ℝ) (hk : 0 < k) (hq : 0 < q) (elam : lam = (q ^ 2 - k ^ 2) / (2 * k * q))
    (emuu : muu = (q ^ 2 + k ^ 2) / (2 * k * q)) :
    muu ^ 2 = 1 + lam ^ 2 := by
  subst emuu elam
  field_simp
  ring

/-- At fixed wave number k, the derivative of lam = (q² − k²)/(2kq) with respect to the decay constant q is muu/q. -/
theorem deriv_lam_wrt_decay_constant (k q muu : ℝ) (hk : 0 < k) (hq : 0 < q) (emuu : muu = (q ^ 2 + k ^ 2) / (2 * k * q)) :
    deriv (fun q ↦ (q ^ 2 - k ^ 2) / (2 * k * q)) q = muu / q := by
  subst emuu
  have hder : HasDerivAt (fun q ↦ (q ^ 2 - k ^ 2) / (2 * k * q)) _ q :=
    (((hasDerivAt_id' _).fun_pow 2).sub_const (k ^ 2)).fun_div ((hasDerivAt_id' _).const_mul (2 * k)) (by positivity)
  rw [hder.deriv]
  field_simp
  ring

/-- At fixed wave number k, the derivative of muu = (q² + k²)/(2kq) with respect to the decay constant q is lam/q. -/
theorem deriv_muu_wrt_decay_constant (k q lam : ℝ) (hk : 0 < k) (hq : 0 < q) (elam : lam = (q ^ 2 - k ^ 2) / (2 * k * q)) :
    deriv (fun q ↦ (q ^ 2 + k ^ 2) / (2 * k * q)) q = lam / q := by
  subst elam
  have hder : HasDerivAt (fun q ↦ (q ^ 2 + k ^ 2) / (2 * k * q)) _ q :=
    (((hasDerivAt_id' _).fun_pow 2).add_const (k ^ 2)).fun_div ((hasDerivAt_id' _).const_mul (2 * k)) (by positivity)
  rw [hder.deriv]
  field_simp
  ring

/-- The scaled precession time ty = (lam·d + muu·Sh·Ch/q)/(q·Dn) equals [(1 − 1/Dn)·coth(qd)/(muu·q) + lam·d/Dn]/q. The first term carries the reflection probability and the second the transmission probability. -/
theorem precession_time_via_reflection_and_transmission_probabilities (k q d Ch Sh muu Dn lam ty : ℝ) (hk : 0 < k) (hq : 0 < q) (hd : 0 < d)
    (eCh : Ch = cosh (q * d)) (eSh : Sh = sinh (q * d))
    (emuu : muu = (q ^ 2 + k ^ 2) / (2 * k * q)) (eDn : Dn = 1 + muu ^ 2 * Sh ^ 2)
    (elam : lam = (q ^ 2 - k ^ 2) / (2 * k * q))
    (ety : ty = (lam * d + muu * Sh * Ch / q) / (q * Dn)) :
    ty = ((1 - 1 / Dn) * (Ch / Sh) / (muu * q) + lam * d / Dn) / q := by
  subst ety elam eDn emuu eSh eCh
  field_simp
  ring

/-- The scaled alignment time tz = (lam·muu·Sh²/q + muu²·Sh·Ch·d)/(q·Dn) equals the reflection probability 1 − 1/Dn times [d·coth(qd) + lam/(muu·q)]/q. -/
theorem alignment_time_via_reflection_probability (k q d Ch Sh muu Dn lam tz : ℝ) (hk : 0 < k) (hq : 0 < q) (hd : 0 < d)
    (eCh : Ch = cosh (q * d)) (eSh : Sh = sinh (q * d))
    (emuu : muu = (q ^ 2 + k ^ 2) / (2 * k * q)) (eDn : Dn = 1 + muu ^ 2 * Sh ^ 2)
    (elam : lam = (q ^ 2 - k ^ 2) / (2 * k * q))
    (etz : tz = (lam * muu * Sh ^ 2 / q + muu ^ 2 * Sh * Ch * d) / (q * Dn)) :
    tz = (1 - 1 / Dn) * (d * Ch / Sh + lam / (muu * q)) / q := by
  subst etz elam eDn emuu eSh eCh
  field_simp
  ring

end LarmorClockTimesForTunnellingThrough
